import Mathlib

/-!
# Carrier crossings and trapped charge in a planar semiconductor sensor

A high-energy charged particle crosses a planar semiconductor sensor of thickness w and creates electron–hole pairs, on average equally many at every depth. All pairs separate. Electrons drift from the cathode side towards the anode, holes the opposite way, until they arrive or are trapped for good. Motion is pure drift, and the trapping lengths are constant: a for electrons and b for holes, so that a drift step dy carries the capture probability dy/a or dy/b.

The depth x is measured from the cathode, with the anode at x = w. crossE is the mean number of electrons that cross the plane at x during the whole event, divided by the mean total number of pairs created. crossH is the same quantity for holes.
-/

open Real

namespace CarrierCrossingsAndTrappedChargeIn

/-- The exponential formula for the electron crossings satisfies the balance equation for electrons. The derivative of crossE with respect to depth equals the creation term 1/w minus the trapping term crossE/a. -/
theorem electron_crossings_satisfy_trapping_balance (x a w crossE : ℝ) (hx : 0 < x) (ha : 0 < a) (hw : 0 < w)
    (ecrossE : crossE = a * (1 - exp ((-x) / a)) / w) :
    deriv (fun x ↦ a * (1 - exp ((-x) / a)) / w) x = 1 / w - crossE / a := by
  subst ecrossE
  have hder : HasDerivAt (fun x ↦ a * (1 - exp ((-x) / a)) / w) _ x :=
    ((((hasDerivAt_id' _).fun_neg.div_const a).exp.const_sub 1).const_mul a).div_const w
  rw [hder.deriv]
  field_simp
  ring

/-- The exponential formula for the hole crossings satisfies the balance equation for holes, which drift towards smaller x. Minus the derivative of crossH with respect to depth equals the creation term 1/w minus the trapping term crossH/b. -/
theorem hole_crossings_satisfy_trapping_balance (x b w crossH : ℝ) (hx : 0 < x) (hb : 0 < b) (hw : 0 < w)
    (ecrossH : crossH = b * (1 - exp ((-(w - x)) / b)) / w) :
    -deriv (fun x ↦ b * (1 - exp ((-(w - x)) / b)) / w) x = 1 / w - crossH / b := by
  subst ecrossH
  have hder : HasDerivAt (fun x ↦ b * (1 - exp ((-(w - x)) / b)) / w) _ x :=
    (((((hasDerivAt_id' _).const_sub w).fun_neg.div_const b).exp.const_sub 1).const_mul b).div_const w
  rw [hder.deriv]
  field_simp
  ring

/-- The derivative of crossE + crossH with respect to depth equals crossH/b − crossE/a. This is the number of trapped holes minus trapped electrons per unit depth, divided by the total number of pairs created. -/
theorem deriv_total_crossings_eq_net_trapped_charge (x a b w crossE crossH : ℝ) (hx : 0 < x) (ha : 0 < a) (hb : 0 < b) (hw : 0 < w)
    (ecrossE : crossE = a * (1 - exp ((-x) / a)) / w)
    (ecrossH : crossH = b * (1 - exp ((-(w - x)) / b)) / w) :
    deriv (fun x ↦ a * (1 - exp ((-x) / a)) / w + b * (1 - exp ((-(w - x)) / b)) / w) x = crossH / b - crossE / a := by
  subst ecrossH ecrossE
  have hder : HasDerivAt (fun x ↦ a * (1 - exp ((-x) / a)) / w + b * (1 - exp ((-(w - x)) / b)) / w) _ x :=
    (((((hasDerivAt_id' _).fun_neg.div_const a).exp.const_sub 1).const_mul a).div_const w).fun_add ((((((hasDerivAt_id' _).const_sub w).fun_neg.div_const b).exp.const_sub 1).const_mul b).div_const w)
  rw [hder.deriv]
  field_simp
  ring

end CarrierCrossingsAndTrappedChargeIn
